import Mathlib

/-!
# Correlation between site occupancy and displacement parameter in X-ray refinement of spinel

In a model of MgAl₂O₄ with Al fraction x on the tetrahedral site, Mg and Al form factors share one shape, scaled by atomic number; the overall scale and other sites are known. The tetrahedral amplitude is F = exp(p)·ff·exp(−Bb·s²). Here p = ln k with k = 12 + x, ff is the known form-factor shape, Bb the isotropic displacement parameter B, and s = sin θ/λ (Bragg angle θ, wavelength λ).

With independent errors and weights w = 1/σ²(F), linearised least squares for (ln k, B) has normal matrix M = W·[[1, −m2], [−m2, m4]], where W = ΣwF², m2 = ⟨s²⟩ and m4 = ⟨s⁴⟩, averaged with weights wF². The covariance matrix M⁻¹ is taken as given: its diagonal entries are m4/(W(m4 − m2²)) and 1/(W(m4 − m2²)), and the correlation coefficient is ρ = m2/√m4.
-/

open Real

namespace CorrelationBetweenSiteOccupancyAndDisplacement

/-- The derivative of the amplitude F with respect to p = ln k equals F. -/
theorem amplitude_deriv_log_k_eq_amplitude (s p ff Bb : ℝ) (hs : 0 < s) (hp : 0 < p) (hff : 0 < ff) (hBb : 0 < Bb) :
    deriv (fun p ↦ exp p * ff * exp ((-Bb) * s ^ 2)) p = exp p * ff * exp ((-Bb) * s ^ 2) := by
  have hder : HasDerivAt (fun p ↦ exp p * ff * exp ((-Bb) * s ^ 2)) _ p :=
    ((hasDerivAt_id' _).exp.mul_const ff).mul_const (exp ((-Bb) * s ^ 2))
  rw [hder.deriv]
  ring

/-- The derivative of the amplitude F with respect to the displacement parameter B equals −s²F. -/
theorem amplitude_deriv_displacement_eq_neg_s_sq_mul_amplitude (s p ff Bb : ℝ) (hs : 0 < s) (hp : 0 < p) (hff : 0 < ff) (hBb : 0 < Bb) :
    deriv (fun Bb ↦ exp p * ff * exp ((-Bb) * s ^ 2)) Bb = (-s ^ 2) * exp p * ff * exp ((-Bb) * s ^ 2) := by
  have hder : HasDerivAt (fun Bb ↦ exp p * ff * exp ((-Bb) * s ^ 2)) _ Bb :=
    ((hasDerivAt_id' _).fun_neg.mul_const (s ^ 2)).exp.const_mul (exp p * ff)
  rw [hder.deriv]
  ring

/-- For nonzero denominators, the expression m4/(W(m4 − m2²)) for the variance of ln k equals 1/W, the value obtained by treating M as diagonal, divided by 1 − ρ² = 1 − m2²/m4. -/
theorem variance_log_k_eq_uncorrelated_div_one_sub_rho_sq (W m2 m4 : ℝ) (hW : 0 < W) (hm2 : 0 < m2) (hm4 : 0 < m4) (hne : W * (m4 - m2 ^ 2) ≠ 0)
    (hne1 : 1 - m2 ^ 2 / m4 ≠ 0) :
    m4 / (W * (m4 - m2 ^ 2)) = 1 / W / (1 - m2 ^ 2 / m4) := by
  field_simp

/-- For nonzero denominators, the expression 1/(W(m4 − m2²)) for the variance of B equals 1/(W·m4), the value obtained by treating M as diagonal, divided by 1 − ρ² = 1 − m2²/m4. -/
theorem variance_displacement_eq_uncorrelated_div_one_sub_rho_sq (W m2 m4 : ℝ) (hW : 0 < W) (hm2 : 0 < m2) (hm4 : 0 < m4) (hne : W * (m4 - m2 ^ 2) ≠ 0)
    (hne1 : 1 - m2 ^ 2 / m4 ≠ 0) :
    1 / (W * (m4 - m2 ^ 2)) = 1 / (W * m4) / (1 - m2 ^ 2 / m4) := by
  field_simp

/-- The correlation coefficient ρ = m2/√m4 satisfies 1/ρ² = 1 + var(s²)/⟨s²⟩², where var(s²) = m4 − m2² is the weighted variance of s². -/
theorem inv_rho_sq_eq_one_add_relative_variance_of_s_sq (m2 m4 : ℝ) (hm2 : 0 < m2) (hm4 : 0 < m4) :
    1 / (m2 / √m4) ^ 2 = 1 + (m4 - m2 ^ 2) / m2 ^ 2 := by
  field_simp
  rw [Real.sq_sqrt (by positivity)]
  ring

end CorrelationBetweenSiteOccupancyAndDisplacement
